import Mathlib

/-!
# Bimagnon scattering at (π, 0) and the error of the mean pair energy

Resonant inelastic X-ray scattering creates magnon pairs in a square-lattice antiferromagnet, a model of a NiO₂ plane in La₂NiO₄. The core hole changes the exchange with nearest and second neighbours. The magnon wave vector has the components kx and ky, with the lattice constant as the unit of length.

At momentum transfer (π, 0), nt is the total number of counts in the energy-loss window and nb the number of background counts, taken from a separate reading. The mean energy loss of all nt counts is em, with standard error sg. The background is flat in energy, so its mean energy is the window centre ec. Subtracting it gives the mean energy of the magnon pairs, fs = (nt·em − nb·ec)/(nt − nb). The errors of nt, nb and em are independent, and the variances of nt and nb are the counts themselves.
-/

open Real

namespace BimagnonScatteringAtAndTheError

/-- At momentum transfer q = (π, 0), the factor 1 + η(q) − η(k) − η(k + q) of the second-neighbour term in the scattering matrix is zero for positive kx and ky. Here η(k) = cos kx · cos ky. -/
theorem second_neighbour_factor_eq_zero_at_pi_zero (kx ky : ℝ) (hkx : 0 < kx) (hky : 0 < ky) :
    1 + cos π * cos 0 - cos kx * cos ky - cos (kx + π) * cos ky = 0 := by
  norm_num

/-- The derivative of the mean pair energy with respect to the total counts nt is (em − fs)/(nt − nb). -/
theorem deriv_pair_energy_total_counts (nt nb em ec fs : ℝ) (hnt : 0 < nt) (hnb : 0 < nb) (hem : 0 < em) (hec : 0 < ec)
    (hne : nt - nb ≠ 0) (efs : fs = (nt * em - nb * ec) / (nt - nb)) :
    deriv (fun nt ↦ (nt * em - nb * ec) / (nt - nb)) nt = (em - fs) / (nt - nb) := by
  subst efs
  have hder : HasDerivAt (fun nt ↦ (nt * em - nb * ec) / (nt - nb)) _ nt :=
    (((hasDerivAt_id' _).mul_const em).sub_const (nb * ec)).fun_div ((hasDerivAt_id' _).sub_const nb) hne
  rw [hder.deriv]
  field_simp

/-- The derivative of the mean pair energy with respect to the background counts nb is (fs − ec)/(nt − nb). -/
theorem deriv_pair_energy_background_counts (nt nb em ec fs : ℝ) (hnt : 0 < nt) (hnb : 0 < nb) (hem : 0 < em) (hec : 0 < ec)
    (hne : nt - nb ≠ 0) (efs : fs = (nt * em - nb * ec) / (nt - nb)) :
    deriv (fun nb ↦ (nt * em - nb * ec) / (nt - nb)) nb = (fs - ec) / (nt - nb) := by
  subst efs
  have hder : HasDerivAt (fun nb ↦ (nt * em - nb * ec) / (nt - nb)) _ nb :=
    (((hasDerivAt_id' _).mul_const ec).const_sub (nt * em)).fun_div ((hasDerivAt_id' _).const_sub nt) hne
  rw [hder.deriv]
  field_simp
  ring

/-- First-order error propagation from em, nt and nb gives the mean pair energy the variance [nt²·sg² + (fs − ec)²·nb·(1 + nb/nt)]/(nt − nb)². -/
theorem pair_energy_variance_eq (nt nb em ec sg fs : ℝ) (hnt : 0 < nt) (hnb : 0 < nb) (hem : 0 < em) (hec : 0 < ec)
    (hsg : 0 < sg) (hne : nt - nb ≠ 0) (hne1 : (nt - nb) ^ 2 ≠ 0)
    (efs : fs = (nt * em - nb * ec) / (nt - nb)) :
    (deriv (fun em ↦ (nt * em - nb * ec) / (nt - nb)) em * sg) ^ 2 + (deriv (fun nt ↦ (nt * em - nb * ec) / (nt - nb)) nt) ^ 2 * nt + (deriv (fun nb ↦ (nt * em - nb * ec) / (nt - nb)) nb) ^ 2 * nb = (nt ^ 2 * sg ^ 2 + (fs - ec) ^ 2 * nb * (1 + nb / nt)) / (nt - nb) ^ 2 := by
  subst efs
  have hder1 : HasDerivAt (fun em ↦ (nt * em - nb * ec) / (nt - nb)) _ em :=
    (((hasDerivAt_id' _).const_mul nt).sub_const (nb * ec)).div_const (nt - nb)
  have hder2 : HasDerivAt (fun nt ↦ (nt * em - nb * ec) / (nt - nb)) _ nt :=
    (((hasDerivAt_id' _).mul_const em).sub_const (nb * ec)).fun_div ((hasDerivAt_id' _).sub_const nb) hne
  have hder3 : HasDerivAt (fun nb ↦ (nt * em - nb * ec) / (nt - nb)) _ nb :=
    (((hasDerivAt_id' _).mul_const ec).const_sub (nt * em)).fun_div ((hasDerivAt_id' _).const_sub nt) hne
  rw [hder1.deriv, hder2.deriv, hder3.deriv]
  field_simp
  ring

/-- To first order in the errors, the covariance of the signal counts nt − nb and the mean pair energy is −2·nb·(fs − ec)/(nt − nb). -/
theorem covariance_signal_counts_pair_energy (nt nb em ec fs : ℝ) (hnt : 0 < nt) (hnb : 0 < nb) (hem : 0 < em) (hec : 0 < ec)
    (hne : nt - nb ≠ 0) (efs : fs = (nt * em - nb * ec) / (nt - nb)) :
    deriv (fun nt ↦ (nt * em - nb * ec) / (nt - nb)) nt * nt - deriv (fun nb ↦ (nt * em - nb * ec) / (nt - nb)) nb * nb = (-2) * nb * (fs - ec) / (nt - nb) := by
  subst efs
  have hder1 : HasDerivAt (fun nt ↦ (nt * em - nb * ec) / (nt - nb)) _ nt :=
    (((hasDerivAt_id' _).mul_const em).sub_const (nb * ec)).fun_div ((hasDerivAt_id' _).sub_const nb) hne
  have hder2 : HasDerivAt (fun nb ↦ (nt * em - nb * ec) / (nt - nb)) _ nb :=
    (((hasDerivAt_id' _).mul_const ec).const_sub (nt * em)).fun_div ((hasDerivAt_id' _).const_sub nt) hne
  rw [hder1.deriv, hder2.deriv]
  field_simp
  ring

end BimagnonScatteringAtAndTheError
